import Mathlib

/-!
# Temperature slope of a diode voltage at constant current

A diode junction at temperature T carries the current I = I_s (exp(V/(b T)) − 1) at voltage V, with unit ideality and no series resistance. Here b = k/q is the Boltzmann constant divided by the elementary charge. The saturation current is I_s = C T^g exp(−W/(b T)), where C, the exponent g and W do not depend on T. W is the gap energy parameter E_g0 of this law divided by q, and jj = I/C.

Vfwd is the voltage in the forward approximation, which drops the −1 in the current law. For the full law, x = I/I_s and p = g + W/(b T). The scaled slope s = p x/(1 + x) − log(1 + x) is −1/b times the derivative of V with respect to T at constant current.
-/

open Real

namespace TemperatureSlopeOfADiodeVoltage

/-- In the forward approximation, the derivative of the diode voltage with respect to temperature at constant current is −(W − Vfwd + g b T)/T. -/
theorem forward_voltage_temperature_slope (T W b g jj Vfwd : ℝ) (hT : 0 < T) (hW : 0 < W) (hb : 0 < b) (hg : 0 < g) (hjj : 0 < jj)
    (eVfwd : Vfwd = b * T * (log jj - g * log T + W / (b * T))) :
    deriv (fun T ↦ b * T * (log jj - g * log T + W / (b * T))) T = (-(W - Vfwd + g * b * T)) / T := by
  subst eVfwd
  have hder : HasDerivAt (fun T ↦ b * T * (log jj - g * log T + W / (b * T))) _ T :=
    ((hasDerivAt_id' _).const_mul b).fun_mul (((((hasDerivAt_id' _).log (by positivity)).const_mul g).const_sub (log jj)).fun_add ((hasDerivAt_const _ W).fun_div ((hasDerivAt_id' _).const_mul b) (by positivity)))
  rw [hder.deriv]
  field_simp
  ring

/-- At zero current, the derivative of the scaled slope s with respect to x at fixed p is p − 1. -/
theorem scaled_slope_deriv_at_zero_current (p : ℝ) (hp : 0 < p) :
    deriv (fun x ↦ p * x / (1 + x) - log (1 + x)) 0 = p - 1 := by
  have hder : HasDerivAt (fun x ↦ p * x / (1 + x) - log (1 + x)) _ 0 :=
    (((hasDerivAt_id' _).const_mul p).fun_div ((hasDerivAt_id' _).const_add 1) (by positivity)).fun_sub (((hasDerivAt_id' _).const_add 1).log (by positivity))
  rw [hder.deriv]
  ring

/-- For positive x, the derivative of the scaled slope s with respect to the current ratio x at fixed p is (p − 1 − x)/(1 + x)². -/
theorem scaled_slope_deriv_current_ratio (p x : ℝ) (hp : 0 < p) (hx : 0 < x) :
    deriv (fun x ↦ p * x / (1 + x) - log (1 + x)) x = (p - 1 - x) / (1 + x) ^ 2 := by
  have hder : HasDerivAt (fun x ↦ p * x / (1 + x) - log (1 + x)) _ x :=
    (((hasDerivAt_id' _).const_mul p).fun_div ((hasDerivAt_id' _).const_add 1) (by positivity)).fun_sub (((hasDerivAt_id' _).const_add 1).log (by positivity))
  rw [hder.deriv]
  field_simp
  ring

/-- In the forward approximation, the derivative of the diode voltage with respect to temperature at constant current is −b (g + g log T − log jj). The gap parameter W does not appear in it. -/
theorem forward_slope_independent_of_gap (T W b g jj : ℝ) (hT : 0 < T) (hW : 0 < W) (hb : 0 < b) (hg : 0 < g) (hjj : 0 < jj) :
    deriv (fun T ↦ b * T * (log jj - g * log T + W / (b * T))) T = (-b) * (g + g * log T - log jj) := by
  have hder : HasDerivAt (fun T ↦ b * T * (log jj - g * log T + W / (b * T))) _ T :=
    ((hasDerivAt_id' _).const_mul b).fun_mul (((((hasDerivAt_id' _).log (by positivity)).const_mul g).const_sub (log jj)).fun_add ((hasDerivAt_const _ W).fun_div ((hasDerivAt_id' _).const_mul b) (by positivity)))
  rw [hder.deriv]
  field_simp
  ring

end TemperatureSlopeOfADiodeVoltage
